import Mathlib

/-!
# Reachable lithium in blocked channels of LiMnPO₄

In a model of LiMnPO₄, lithium sites form straight channels of N sites, open at both ends. Each site is independently blocked with probability p by a Mn ion that has changed places with a Li ion, so 1 − p is the probability that a site is free. Lithium cannot pass a block or change channels, and every Li ion that can reach an open end is extracted. Summing over the sites gives the mean fraction of all channel sites that can be emptied, 2(1 − p)(1 − (1 − p)^N)/(pN) − (1 − p)^N. The theorems in p concern N = 3. In the last theorem, x = pN is the mean number of blocks per channel, and 2(1 − exp(−x))/x − exp(−x) is the leading form of this fraction for small p at fixed x.
-/

open Real

namespace ReachableLithiumInBlockedChannelsOf

/-- For three sites, the mean number of reachable sites, counted by the number of blocks, equals the sum over sites of the probabilities of a free way out to the left or right, less the overlap. -/
theorem three_site_mean_count_eq_end_sum (p : ℝ) (hp : 0 < p) :
    3 * (1 - p) ^ 3 + 6 * p * (1 - p) ^ 2 + 2 * p ^ 2 * (1 - p) = 2 * (1 - p) + 2 * (1 - p) ^ 2 - (1 - p) ^ 3 := by
  ring

/-- The mean number of reachable sites in a three-site channel, counted by the number of blocks, equals three times the mean fraction from the general formula at N = 3. -/
theorem three_site_mean_count_eq_three_mul_fraction (p : ℝ) (hp : 0 < p) :
    3 * (1 - p) ^ 3 + 6 * p * (1 - p) ^ 2 + 2 * p ^ 2 * (1 - p) = 2 * (1 - p) * (1 - (1 - p) ^ 3) / p - 3 * (1 - p) ^ 3 := by
  field_simp
  ring

/-- For x > 0, the derivative of the small-p fraction with respect to the mean number of blocks x is −2 exp(−x)/x² times what remains of exp(x) after its series terms up to x²/2 are subtracted. -/
theorem deriv_small_p_fraction (x : ℝ) (hx : 0 < x) :
    deriv (fun x ↦ 2 * (1 - exp (-x)) / x - exp (-x)) x = (-2) * exp (-x) * (exp x - 1 - x - x ^ 2 / 2) / x ^ 2 := by
  have hder : HasDerivAt (fun x ↦ 2 * (1 - exp (-x)) / x - exp (-x)) _ x :=
    ((((hasDerivAt_id' _).fun_neg.exp.const_sub 1).const_mul 2).fun_div (hasDerivAt_id' _) (by positivity)).fun_sub (hasDerivAt_id' _).fun_neg.exp
  rw [hder.deriv]
  simp only [Real.exp_add, Real.exp_sub, Real.exp_neg]
  field_simp
  ring

end ReachableLithiumInBlockedChannelsOf
